import Mathlib

/-!
# Periodically driven escape over a barrier: three calculus steps

An overdamped particle with friction γ escapes from a potential well U(x) under weak thermal noise kT and a periodic force of amplitude A and angular frequency Ω. The minimum (x = 0) has curvature κ, the barrier top (x = L) curvature −lam. The probability density is proportional to exp(−U/kT)·G. Here q = x/L, t is time in units of γ/κ, and w = Ωγ/κ.

On the slope near the well, where U′ ≈ κx, F = kT·ln(G)/(AL) obeys ∂F/∂t + q·∂F/∂q = q·cos(wt) to leading order. Near the top, with s = (x−L)/√(kT), the period average Ḡ(s) obeys Ḡ″ + lam·s·Ḡ′ = 0.

In the last theorem, s is instead time in units of γ/κ. For the cubic potential U = κL²(q²/2 − q³/3), the optimal undriven escape path obeys dq/ds = q(1−q).
-/

open Real

namespace PeriodicallyDrivenEscapeOverABarrier

/-- For positive w, q and t, the function F = q·(cos(wt) + w·sin(wt))/(1 + w²) satisfies ∂F/∂t + q·∂F/∂q = q·cos(wt), the equation on the slope with the potential force linearised about the minimum. -/
theorem periodic_solution_of_linearised_slope_equation (w q t : ℝ) (hw : 0 < w) (hq : 0 < q) (ht : 0 < t) :
    deriv (fun t ↦ q * (cos (w * t) + w * sin (w * t)) / (1 + w ^ 2)) t + q * deriv (fun q ↦ q * (cos (w * t) + w * sin (w * t)) / (1 + w ^ 2)) q = q * cos (w * t) := by
  have hder1 : HasDerivAt (fun t ↦ q * (cos (w * t) + w * sin (w * t)) / (1 + w ^ 2)) _ t :=
    ((((hasDerivAt_id' _).const_mul w).cos.fun_add (((hasDerivAt_id' _).const_mul w).sin.const_mul w)).const_mul q).div_const (1 + w ^ 2)
  have hder2 : HasDerivAt (fun q ↦ q * (cos (w * t) + w * sin (w * t)) / (1 + w ^ 2)) _ q :=
    ((hasDerivAt_id' _).mul_const (cos (w * t) + w * sin (w * t))).div_const (1 + w ^ 2)
  rw [hder1.deriv, hder2.deriv]
  field_simp
  ring

/-- For lam > 0, the derivative of the Gaussian exp(−lam·s²/2) with respect to the scaled position s is −lam·s times the Gaussian. This is the equation obeyed by the slope Ḡ′ near the barrier top. -/
theorem gaussian_slope_solves_barrier_top_equation (s lam : ℝ) (hlam : 0 < lam) :
    deriv (fun s ↦ exp ((-lam) * s ^ 2 / 2)) s = (-lam) * s * exp ((-lam) * s ^ 2 / 2) := by
  have hder : HasDerivAt (fun s ↦ exp ((-lam) * s ^ 2 / 2)) _ s :=
    ((((hasDerivAt_id' _).fun_pow 2).const_mul (-lam)).div_const 2).exp
  rw [hder.deriv]
  ring

/-- The logistic function q(s) = 1/(1 + exp(−s)) of the scaled time s satisfies dq/ds = q(1 − q), the equation of the optimal undriven escape path in the cubic potential. -/
theorem logistic_path_solves_cubic_escape_equation (s : ℝ) :
    deriv (fun s ↦ 1 / (1 + exp (-s))) s = 1 / (1 + exp (-s)) * (1 - 1 / (1 + exp (-s))) := by
  have hder : HasDerivAt (fun s ↦ 1 / (1 + exp (-s))) _ s :=
    (hasDerivAt_const _ 1).fun_div ((hasDerivAt_id' _).fun_neg.exp.const_add 1) (by positivity)
  rw [hder.deriv]
  field_simp
  ring

end PeriodicallyDrivenEscapeOverABarrier
